import Mathlib

/-!
# Morse oscillator: term values, Birge–Sponer line and dissociation energy

A C–H stretch is modelled as one uncoupled, nonrotating Morse oscillator with potential hcDₑ(1 − exp(−aq))², where the extension q runs over the whole real line, a is the inverse range and Dₑ the well depth in wavenumbers. With reduced mass μ, X0 is the anharmonicity constant ωₑxₑ = ħ²a²/(2μhc), and w is the harmonic wavenumber ωₑ = 2λ·X0, where λ = √(Dₑ/X0). Both are positive, and λ = w/(2·X0), Dₑ = w²/(4·X0). The symbol v is the vibrational quantum number, treated as a real number in the theorems.

It is taken as given from the Schrödinger equation that a bound level has the term value G(v) = X0·(λ² − s²), in wavenumbers above the well bottom, where normalisability requires s = λ − v − 1/2 > 0 with v = 0, 1, 2, …. The theorems are the algebraic steps that follow from this.
-/

open Real

namespace MorseOscillatorTermValuesBirgeSponer

/-- With λ = w/(2·X0) and s = λ − v − 1/2, the term value X0·(λ² − s²) equals w·(v + 1/2) − X0·(v + 1/2)². -/
theorem morse_term_value_expansion (w X0 v : ℝ) (hw : 0 < w) (hX0 : 0 < X0) :
    X0 * ((w / (2 * X0)) ^ 2 - (w / (2 * X0) - v - 1 / 2) ^ 2) = w * (v + 1 / 2) - X0 * (v + 1 / 2) ^ 2 := by
  field_simp
  ring

/-- The transition wavenumber G(v) − G(0) from the ground level, with G(0) = w/2 − X0/4, equals v times the Birge–Sponer line (w − X0) − X0·v. -/
theorem transition_wavenumber_birge_sponer_form (w X0 v : ℝ) (hw : 0 < w) (hX0 : 0 < X0) :
    w * (v + 1 / 2) - X0 * (v + 1 / 2) ^ 2 - (w / 2 - X0 / 4) = v * (w - X0 - X0 * v) := by
  ring

/-- The well depth w²/(4·X0) minus the zero-point term value w/2 − X0/4, which is the dissociation energy D₀ in wavenumbers, equals the square of the Birge–Sponer intercept w − X0 divided by 4·X0. -/
theorem dissociation_energy_from_birge_sponer_intercept (w X0 : ℝ) (hw : 0 < w) (hX0 : 0 < X0) :
    w ^ 2 / (4 * X0) - (w / 2 - X0 / 4) = (w - X0) ^ 2 / (4 * X0) := by
  field_simp
  ring

end MorseOscillatorTermValuesBirgeSponer
